import Mathlib

/-!
# Second-Order Recovery of Damage in a Cycled Memory Cell

A memory cell collects damage in its tunnel oxide with each cycle and loses part of it during the rests between cycles. Cycles are treated as instantaneous, and the temperature during the rests is constant. The damage X is assumed to recover by second-order kinetics, dX/dt = −b X², where b > 0 is the rate coefficient at that temperature. In the first theorem, d0 is the damage at the start of a rest and tt is the time elapsed since then. In the second, an initially undamaged cell receives two cycles, each followed by a rest of the same length; d0 is the damage added by each cycle, and p is the dimensionless product of b, the total length of the two rests and d0.
-/

open Real

namespace SecondOrderRecoveryOfDamageIn

/-- The damage d0/(1 + b·tt·d0) satisfies the second-order rate law: its derivative with respect to the time tt is −b times its square. -/
theorem second_order_recovery_satisfies_rate_law (b tt d0 : ℝ) (hb : 0 < b) (htt : 0 < tt) (hd0 : 0 < d0) :
    deriv (fun tt ↦ d0 / (1 + b * tt * d0)) tt = (-b) * (d0 / (1 + b * tt * d0)) ^ 2 := by
  have hder : HasDerivAt (fun tt ↦ d0 / (1 + b * tt * d0)) _ tt :=
    (hasDerivAt_const _ d0).fun_div ((((hasDerivAt_id' _).const_mul b).mul_const d0).const_add 1) (by positivity)
  rw [hder.deriv]
  field_simp
  ring

/-- Adding d0 to the damage left by the first rest and applying the second-order recovery formula to the second rest gives the remaining damage 2·d0·(4 + p)/(p² + 6p + 4). -/
theorem damage_after_two_cycles_with_second_order_recovery (p d0 : ℝ) (hp : 0 < p) (hd0 : 0 < d0) :
    (d0 / (1 + p / 2) + d0) / (1 + p / (2 * d0) * (d0 / (1 + p / 2) + d0)) = 2 * d0 * (4 + p) / (p ^ 2 + 6 * p + 4) := by
  field_simp
  ring

end SecondOrderRecoveryOfDamageIn
